import Mathlib

/-!
# Neutral plane and surface strain of a bent film on a substrate

A film bonded to a substrate is bent by a pure moment into a cylinder, film outward. Both layers are homogeneous, isotropic, linearly elastic and stress-free when flat. Cross-sections stay plane; strain along the cylinder axis and stress normal to the sheet vanish. The total thickness is much smaller than the neutral plane's radius R.

The substrate thickness is dd, the film-to-substrate thickness ratio is hh (so the film thickness is hh·dd), and cc is the film-to-substrate ratio of plane-strain moduli E/(1 − ν²), with Young's modulus E and Poisson ratio ν. All three are positive.

The theorems take two expressions as given. Zero net force puts the neutral plane at height zₙ = dd(1 + 2·cc·hh + cc·hh²)/(2(1 + cc·hh)) above the substrate's free face. The film-surface strain is dd(1 + hh)/(2R), the homogeneous sheet's value, times F = (1 + 2·hh + cc·hh²)/((1 + hh)(1 + cc·hh)).
-/

open Real

namespace NeutralPlaneAndSurfaceStrainOf

/-- The surface strain factor F satisfies 1 − F = hh(cc − 1)/((1 + hh)(1 + cc·hh)). -/
theorem one_minus_surface_strain_factor (hh cc : ℝ) (hhh : 0 < hh) (hcc : 0 < cc) :
    1 - (1 + 2 * hh + cc * hh ^ 2) / ((1 + hh) * (1 + cc * hh)) = hh * (cc - 1) / ((1 + hh) * (1 + cc * hh)) := by
  field_simp
  ring

/-- At fixed thickness ratio hh, the derivative of the surface strain factor F with respect to the modulus ratio cc is −hh/(1 + cc·hh)². -/
theorem deriv_surface_strain_factor_wrt_modulus_ratio (hh cc : ℝ) (hhh : 0 < hh) (hcc : 0 < cc) :
    deriv (fun cc ↦ (1 + 2 * hh + cc * hh ^ 2) / ((1 + hh) * (1 + cc * hh))) cc = (-hh) / (1 + cc * hh) ^ 2 := by
  have hder : HasDerivAt (fun cc ↦ (1 + 2 * hh + cc * hh ^ 2) / ((1 + hh) * (1 + cc * hh))) _ cc :=
    (((hasDerivAt_id' _).mul_const (hh ^ 2)).const_add (1 + 2 * hh)).fun_div ((((hasDerivAt_id' _).mul_const hh).const_add 1).const_mul (1 + hh)) (by positivity)
  rw [hder.deriv]
  field_simp
  ring

/-- The midplane of the film, at height dd + hh·dd/2, lies a distance dd(1 + hh)/(2(1 + cc·hh)) above the neutral plane at zₙ. -/
theorem film_midplane_height_above_neutral_plane (dd hh cc : ℝ) (hdd : 0 < dd) (hhh : 0 < hh) (hcc : 0 < cc) :
    dd + hh * dd / 2 - dd * (1 + 2 * cc * hh + cc * hh ^ 2) / (2 * (1 + cc * hh)) = dd * (1 + hh) / (2 * (1 + cc * hh)) := by
  field_simp
  ring

/-- The neutral plane at zₙ lies a distance cc·hh·dd(1 + hh)/(2(1 + cc·hh)) above the midplane of the substrate, which is at height dd/2. -/
theorem neutral_plane_height_above_substrate_midplane (dd hh cc : ℝ) (hdd : 0 < dd) (hhh : 0 < hh) (hcc : 0 < cc) :
    dd * (1 + 2 * cc * hh + cc * hh ^ 2) / (2 * (1 + cc * hh)) - dd / 2 = cc * hh * dd * (1 + hh) / (2 * (1 + cc * hh)) := by
  field_simp
  ring

end NeutralPlaneAndSurfaceStrainOf
